import Mathlib

/-!
# Bond polarity and transverse charge in the bond-orbital model

In a zinc-blende crystal, each cation has four independent bonds of length d to its anion neighbours. Two electrons occupy the lower state of each bond. The cation hybrid lies at energy +V3 and the anion hybrid at −V3, with V3 independent of d. The two hybrids couple with matrix element −K0/d², where K0 is a positive constant. The polarity of a bond of length d is ad = V3/√(V3² + (K0/d²)²).

The cation contributes Zs valence electrons. Its static charge, in units of the elementary charge, is Zs − 4 + 4·ad. The transverse charge, in the same units, is the dipole per primitive cell per displacement of the cations against the anions, at zero macroscopic electric field. In this model it is Zs − 4 + 4·ad + (8/3)·ad·(1 − ad²).
-/

open Real

namespace BondPolarityAndTransverseChargeIn

/-- The bond length times the derivative of the polarity with respect to bond length equals 2·ad·(1 − ad²). -/
theorem bond_length_mul_deriv_polarity (V3 d K0 ad : ℝ) (hV3 : 0 < V3) (hd : 0 < d) (hK0 : 0 < K0)
    (ead : ad = V3 / √(V3 ^ 2 + (K0 / d ^ 2) ^ 2)) :
    d * deriv (fun d ↦ V3 / √(V3 ^ 2 + (K0 / d ^ 2) ^ 2)) d = 2 * ad * (1 - ad ^ 2) := by
  subst ead
  have hder : HasDerivAt (fun d ↦ V3 / √(V3 ^ 2 + (K0 / d ^ 2) ^ 2)) _ d :=
    (hasDerivAt_const _ V3).fun_div (((((hasDerivAt_const _ K0).fun_div ((hasDerivAt_id' _).fun_pow 2) (by positivity)).fun_pow 2).const_add (V3 ^ 2)).sqrt (by positivity)) (by positivity)
  rw [hder.deriv]
  grind

/-- Take the derivative of the static cation charge with respect to the common length of the four bonds. One third of the bond length times this derivative, added to the static charge, equals the model's expression for the transverse charge. -/
theorem static_charge_add_bond_length_mul_deriv_div_three_eq_transverse_charge (V3 d Zs K0 ad : ℝ) (hV3 : 0 < V3) (hd : 0 < d) (hZs : 0 < Zs) (hK0 : 0 < K0)
    (ead : ad = V3 / √(V3 ^ 2 + (K0 / d ^ 2) ^ 2)) :
    Zs - 4 + 4 * ad + d * deriv (fun d ↦ Zs - 4 + 4 * (V3 / √(V3 ^ 2 + (K0 / d ^ 2) ^ 2))) d / 3 = Zs - 4 + 4 * ad + 8 / 3 * ad * (1 - ad ^ 2) := by
  subst ead
  have hder : HasDerivAt (fun d ↦ Zs - 4 + 4 * (V3 / √(V3 ^ 2 + (K0 / d ^ 2) ^ 2))) _ d :=
    (((hasDerivAt_const _ V3).fun_div (((((hasDerivAt_const _ K0).fun_div ((hasDerivAt_id' _).fun_pow 2) (by positivity)).fun_pow 2).const_add (V3 ^ 2)).sqrt (by positivity)) (by positivity)).const_mul 4).const_add (Zs - 4)
  rw [hder.deriv]
  grind

end BondPolarityAndTransverseChargeIn
